import Mathlib

/-!
# Solute balance of one zone pass and comparison with normal freezing

A molten zone of constant length L moves along a rod of length H, constant cross-section and initially uniform solute concentration C0. The freezing interface is at distance x from the starting end. The liquid is well mixed, with concentration CL, and the solid forms with concentration k·CL, where k is a constant segregation coefficient, 0 < k < 1. Solid and liquid have equal density, and solute neither diffuses in the solid nor crosses the surface. For x ≤ H − L the solute balance is L·dCL/dx = C0 − k·CL, with CL = C0 at x = 0.

Write xi = x/L and nz = H/L. To first order in k, and for xi ≤ nz − 1, the solid concentration is k·C0·(1 + xi) after one zone pass and k·C0·nz/(nz − xi) after normal freezing (melting the whole rod and freezing it from x = 0).
-/

open Real

namespace SoluteBalanceOfOneZonePass

/-- For positive x, L, k and C0, the liquid concentration CL = (C0/k)·[1 − (1 − k)·exp(−k·x/L)] satisfies the solute balance of the moving zone, L·dCL/dx = C0 − k·CL. -/
theorem zone_liquid_profile_satisfies_solute_balance (x L k C0 CL : ℝ) (hx : 0 < x) (hL : 0 < L) (hk : 0 < k) (hC0 : 0 < C0)
    (eCL : CL = C0 / k * (1 - (1 - k) * exp ((-k) * x / L))) :
    L * deriv (fun x ↦ C0 / k * (1 - (1 - k) * exp ((-k) * x / L))) x = C0 - k * CL := by
  subst eCL
  have hder : HasDerivAt (fun x ↦ C0 / k * (1 - (1 - k) * exp ((-k) * x / L))) _ x :=
    (((((hasDerivAt_id' _).const_mul (-k)).div_const L).exp.const_mul (1 - k)).const_sub 1).const_mul (C0 / k)
  rw [hder.deriv]
  field_simp
  ring

/-- For positive xi and nz with xi ≠ nz, the expression 1 + xi − nz/(nz − xi) equals xi·(nz − 1 − xi)/(nz − xi). This expression is the zone-pass approximation k·C0·(1 + xi) minus the normal-freezing approximation k·C0·nz/(nz − xi), divided by k·C0. -/
theorem zone_pass_minus_normal_freezing_leading_terms_factored (xi nz : ℝ) (hxi : 0 < xi) (hnz : 0 < nz) (hne : nz - xi ≠ 0) :
    1 + xi - nz / (nz - xi) = xi * (nz - 1 - xi) / (nz - xi) := by
  field_simp
  ring

end SoluteBalanceOfOneZonePass
